import Mathlib

/-!
# Orbit period and geometric phases in the Onsager–Lifshitz–Roth rule for a gapped Dirac cone

Conduction electrons in a gapped Dirac cone (graphene on BN; half-gap Δ, velocity v, valley τ = ±1, spin ignored) orbit in a magnetic field B. The Onsager–Lifshitz–Roth rule is assumed: l²S = 2π(n+1/2) − γ − λₒ, with l² = ħ/(eB), k-space orbit area S and level index n. The Berry phase is γ = −τπ(1−1/y) and the orbital-moment phase is λₒ = −τπ/y.

Here x = ħvk/Δ is the reduced wavenumber, q = x², y = √(1+x²) is the cone's energy in units of Δ, and b = 2ħeBv²/Δ² is the reduced field, so l²S = 2πq/b.

Adding ħ²k²/(2m₀) to the Hamiltonian, with r = Δ/(m₀v²), makes the band energy √(1+q) + rq/2 in units of Δ, leaves γ unchanged and divides λₒ by 1+ry, where y still means √(1+x²).
-/

open Real

namespace OrbitPeriodAndGeometricPhasesIn

/-- In the pure cone, the orbit circumference 2πx divided by the band slope dy/dx equals 2πy. This is the cyclotron period in units of Δ/(eBv²). -/
theorem orbit_period_proportional_to_energy (x : ℝ) (hx : 0 < x) (hne : deriv (fun x ↦ √(1 + x ^ 2)) x ≠ 0) :
    2 * π * x / deriv (fun x ↦ √(1 + x ^ 2)) x = 2 * π * √(1 + x ^ 2) := by
  have hder : HasDerivAt (fun x ↦ √(1 + x ^ 2)) _ x :=
    (((hasDerivAt_id' _).fun_pow 2).const_add 1).sqrt (by positivity)
  rw [hder.deriv]
  field_simp
  ring

/-- Multiplying the squared energy without phases, 1 + (n+1/2)b, by 1 + w, where w = b/(2+(2n+1)b), gives 1 + (n+1)b, the squared level of the pure cone in valley τ = +1. -/
theorem squared_level_from_phase_free_level_plus_valley (b n : ℝ) (hb : 0 < b) (hne : 2 + (2 * n + 1) * b ≠ 0) :
    (1 + (n + 1 / 2) * b) * (1 + b / (2 + (2 * n + 1) * b)) = 1 + (n + 1) * b := by
  grind

/-- Multiplying the squared energy without phases, 1 + (n+1/2)b, by 1 − w, where w = b/(2+(2n+1)b), gives 1 + nb, the squared level of the pure cone in valley τ = −1. -/
theorem squared_level_from_phase_free_level_minus_valley (b n : ℝ) (hb : 0 < b) (hne : 2 + (2 * n + 1) * b ≠ 0) :
    (1 + (n + 1 / 2) * b) * (1 - b / (2 + (2 * n + 1) * b)) = 1 + n * b := by
  grind

/-- In valley τ = +1, keeping the Berry phase but omitting the orbital-moment phase makes the rule's value of l²S/(2π) equal to the integer n + 1 minus the offset 1/(2y). -/
theorem berry_phase_alone_offsets_level_index (y n : ℝ) (hy : 0 < y) :
    (2 * π * (n + 1 / 2) + π * (1 - 1 / y)) / (2 * π) = n + 1 - 1 / (2 * y) := by
  field_simp
  ring

/-- With the quadratic term added, the Berry phase 1 − 1/y and the orbital-moment phase 1/(y(1+ry)), both in units of −τπ, sum to 1 − r/(1+ry). -/
theorem geometric_phase_sum_with_quadratic_term (y r : ℝ) (hy : 0 < y) (hr : 0 < r) :
    1 - 1 / y + 1 / (y * (1 + r * y)) = 1 - r / (1 + r * y) := by
  field_simp
  ring

/-- At fixed q, the derivative of √((1−rb/4)² + q) with respect to b at b = 0 equals −r/(2(1+r√(1+q))) times the q-derivative of the band energy √(1+q) + rq/2. This prefactor is the shift of q per unit b that the rule assigns in valley τ = +1 to the departure of γ + λₒ from −π. -/
theorem field_derivative_eq_phase_shift_times_band_slope (q r : ℝ) (hq : 0 < q) (hr : 0 < r) :
    deriv (fun b ↦ √((1 - r * b / 4) ^ 2 + q)) 0 = (-r) / (2 * (1 + r * √(1 + q))) * deriv (fun q ↦ √(1 + q) + r * q / 2) q := by
  have hder1 : HasDerivAt (fun b ↦ √((1 - r * b / 4) ^ 2 + q)) _ 0 :=
    ((((((hasDerivAt_id' _).const_mul r).div_const 4).const_sub 1).fun_pow 2).add_const q).sqrt (by positivity)
  have hder2 : HasDerivAt (fun q ↦ √(1 + q) + r * q / 2) _ q :=
    (((hasDerivAt_id' _).const_add 1).sqrt (by positivity)).fun_add (((hasDerivAt_id' _).const_mul r).div_const 2)
  rw [hder1.deriv, hder2.deriv]
  field_simp
  ring

end OrbitPeriodAndGeometricPhasesIn
